import Mathlib

/-!
# Coupling penalty of floating metal fill at fixed fill density

Two parallel wires face each other across an oxide-filled gap. Floating metal blocks of the full wall height, each with fixed net charge, stand in the gap without touching the wires. The metal is equipotential, the oxide is linear, uniform and free of charge, and the field is taken to run straight across the gap, with no flux leaving the region between the facing walls.

v is the width of the blocks divided by the width of the gap. r is the fill density in plan view, the fraction of the gap's area that the blocks cover. The fraction of the wire length covered by fill is then r / v. The coupling penalty is the relative increase of the coupling capacitance over its value without fill; in this model it is the covered length fraction times v / (1 − v).
-/

open Real

namespace CouplingPenaltyOfFloatingMetalFill

/-- With the covered length fraction written as r / v, the coupling penalty equals r / (1 − v). -/
theorem coupling_penalty_in_terms_of_fill_density (r v : ℝ) (hr : 0 < r) (hv : 0 < v) (hne : 1 - v ≠ 0) :
    r / v * v / (1 - v) = r / (1 - v) := by
  field_simp

/-- At fixed fill density r, the derivative of the coupling penalty r / (1 − v) with respect to the relative fill width v is r / (1 − v)². -/
theorem deriv_coupling_penalty_wrt_relative_fill_width (r v : ℝ) (hr : 0 < r) (hv : 0 < v) (hne : 1 - v ≠ 0) (hne1 : (1 - v) ^ 2 ≠ 0) :
    deriv (fun v ↦ r / (1 - v)) v = r / (1 - v) ^ 2 := by
  have hder : HasDerivAt (fun v ↦ r / (1 - v)) _ v :=
    (hasDerivAt_const _ r).fun_div ((hasDerivAt_id' _).const_sub 1) hne
  rw [hder.deriv]
  ring

end CouplingPenaltyOfFloatingMetalFill
